import Mathlib

/-!
# Spin-orbit coupling in the transition-state rate of F + HCl

A fluorine atom has four states with J = 3/2 and, higher by the energy d > 0, two states with J = 1/2. In thermal equilibrium it reacts with HCl, which is in a nondegenerate singlet state, through a transition state that is one electronic doublet. The thermal energy is t = k_BT, and y = d/t.

In transition-state theory, the spin-orbit factor f = 1/(2 + exp(−d/t)) multiplies the rate constant that has all electronic degeneracies set to 1 and the barrier measured from the J = 3/2 level.

R = 3 exp(−y/3)/(2 + exp(−y)) is the ratio of the rate constants with and without spin-orbit coupling. Here the coupling is assumed to leave the transition state and the transmission coefficient unchanged, and to raise the barrier by d/3 because it lowers the J = 3/2 level.
-/

open Real

namespace SpinOrbitCouplingInTheTransition

/-- The derivative of the spin-orbit factor f with respect to the thermal energy t is −f² · (d/t²) · exp(−d/t). -/
theorem deriv_spin_orbit_factor_wrt_thermal_energy (d t : ℝ) (hd : 0 < d) (ht : 0 < t) :
    deriv (fun t ↦ 1 / (2 + exp ((-d) / t))) t = (-(1 / (2 + exp ((-d) / t))) ^ 2) * d / t ^ 2 * exp ((-d) / t) := by
  have hder : HasDerivAt (fun t ↦ 1 / (2 + exp ((-d) / t))) _ t :=
    (hasDerivAt_const _ 1).fun_div (((hasDerivAt_const _ (-d)).fun_div (hasDerivAt_id' _) (by positivity)).exp.const_add 2) (by positivity)
  rw [hder.deriv]
  field_simp
  ring

/-- The derivative of ln R with respect to the reduced splitting y is the equilibrium fraction of fluorine atoms in the J = 1/2 level, exp(−y)/(2 + exp(−y)), minus 1/3. -/
theorem deriv_log_rate_ratio_eq_upper_level_fraction_sub_third (y : ℝ) (hy : 0 < y) :
    deriv (fun y ↦ log (3 * exp ((-y) / 3) / (2 + exp (-y)))) y = exp (-y) / (2 + exp (-y)) - 1 / 3 := by
  have hder : HasDerivAt (fun y ↦ log (3 * exp ((-y) / 3) / (2 + exp (-y)))) _ y :=
    ((((hasDerivAt_id' _).fun_neg.div_const 3).exp.const_mul 3).fun_div ((hasDerivAt_id' _).fun_neg.exp.const_add 2) (by positivity)).log (by positivity)
  rw [hder.deriv]
  field_simp
  ring

end SpinOrbitCouplingInTheTransition
